import Mathlib

/-!
# Sodium 3p → 3s: sensitivity of the nonlocal level shift and matrix elements to the energy and the length and velocity rates

Sodium is treated as one valence electron outside a frozen Dirac–Hartree–Fock core. For one 3p → 3s line, dd is the orbital energy difference Δ; gl and gv are the electric dipole emission rates Γ_L (length form) and Γ_V (velocity form) at photon energy Δ. All three are positive. The nonlocal exchange operator K is modelled as shifting the upper level by u relative to 3s, leaving the orbitals unchanged. The local Hamiltonian's level spacing Δ₀ = Δ − u is assumed positive.

The theorems take these formulas as given: zS is Δ₀ = Δ√(Γ_V/Γ_L); uS is u = Δ(1 − √(Γ_V/Γ_L)); dS = √(Γ_L/Δ³) is the length-form reduced dipole matrix element D_L, up to a constant factor; cS = −uS·dS is C, the reduced matrix element of [K, r], up to the same factor. The partial derivatives, used for first-order error propagation, treat Δ, Γ_L, Γ_V as independent.
-/

open Real

namespace SodiumPSSensitivityOfThe

/-- At fixed rates, the nonlocal shift u = Δ(1 − √(Γ_V/Γ_L)) satisfies ∂u/∂Δ = u/Δ. -/
theorem shift_deriv_energy_difference (dd gl gv uS : ℝ) (hdd : 0 < dd) (hgl : 0 < gl) (hgv : 0 < gv)
    (euS : uS = dd * (1 - √(gv / gl))) :
    deriv (fun dd ↦ dd * (1 - √(gv / gl))) dd = uS / dd := by
  subst euS
  have hder : HasDerivAt (fun dd ↦ dd * (1 - √(gv / gl))) _ dd :=
    (hasDerivAt_id' _).mul_const (1 - √(gv / gl))
  rw [hder.deriv]
  field_simp

/-- At fixed Δ and Γ_V, the nonlocal shift depends on the length rate according to Γ_L ∂u/∂Γ_L = Δ₀/2. -/
theorem shift_sensitivity_to_length_rate (dd gl gv zS : ℝ) (hdd : 0 < dd) (hgl : 0 < gl) (hgv : 0 < gv)
    (ezS : zS = dd * √(gv / gl)) :
    gl * deriv (fun gl ↦ dd * (1 - √(gv / gl))) gl = zS / 2 := by
  subst ezS
  have hder : HasDerivAt (fun gl ↦ dd * (1 - √(gv / gl))) _ gl :=
    ((((hasDerivAt_const _ gv).fun_div (hasDerivAt_id' _) (by positivity)).sqrt (by positivity)).const_sub 1).const_mul dd
  rw [hder.deriv]
  grind

/-- At fixed Δ and Γ_L, the nonlocal shift depends on the velocity rate according to Γ_V ∂u/∂Γ_V = −Δ₀/2. -/
theorem shift_sensitivity_to_velocity_rate (dd gl gv zS : ℝ) (hdd : 0 < dd) (hgl : 0 < gl) (hgv : 0 < gv)
    (ezS : zS = dd * √(gv / gl)) :
    gv * deriv (fun gv ↦ dd * (1 - √(gv / gl))) gv = (-zS) / 2 := by
  subst ezS
  have hder : HasDerivAt (fun gv ↦ dd * (1 - √(gv / gl))) _ gv :=
    ((((hasDerivAt_id' _).div_const gl).sqrt (by positivity)).const_sub 1).const_mul dd
  rw [hder.deriv]
  grind

/-- At fixed Δ, the length-form dipole matrix element D_L, taken without its constant factor as √(Γ_L/Δ³), satisfies Γ_L ∂D_L/∂Γ_L = D_L/2. -/
theorem dipole_element_sensitivity_to_length_rate (dd gl dS : ℝ) (hdd : 0 < dd) (hgl : 0 < gl) (edS : dS = √(gl / dd ^ 3)) :
    gl * deriv (fun gl ↦ √(gl / dd ^ 3)) gl = dS / 2 := by
  subst edS
  have hder : HasDerivAt (fun gl ↦ √(gl / dd ^ 3)) _ gl :=
    ((hasDerivAt_id' _).div_const (dd ^ 3)).sqrt (by positivity)
  rw [hder.deriv]
  grind

/-- At fixed Γ_L, the length-form dipole matrix element D_L, taken without its constant factor as √(Γ_L/Δ³), satisfies Δ ∂D_L/∂Δ = −3D_L/2. -/
theorem dipole_element_sensitivity_to_energy_difference (dd gl dS : ℝ) (hdd : 0 < dd) (hgl : 0 < gl) (edS : dS = √(gl / dd ^ 3)) :
    dd * deriv (fun dd ↦ √(gl / dd ^ 3)) dd = (-3) * dS / 2 := by
  subst edS
  have hder : HasDerivAt (fun dd ↦ √(gl / dd ^ 3)) _ dd :=
    ((hasDerivAt_const _ gl).fun_div ((hasDerivAt_id' _).fun_pow 3) (by positivity)).sqrt (by positivity)
  rw [hder.deriv]
  grind

/-- At fixed Δ and Γ_L, the commutator matrix element C = −u D_L, taken without its constant factor, satisfies 2u Γ_V ∂C/∂Γ_V = −C Δ₀. -/
theorem commutator_element_sensitivity_to_velocity_rate (dd gl gv dS uS cS zS : ℝ) (hdd : 0 < dd) (hgl : 0 < gl) (hgv : 0 < gv)
    (edS : dS = √(gl / dd ^ 3)) (euS : uS = dd * (1 - √(gv / gl))) (ecS : cS = (-uS) * dS)
    (ezS : zS = dd * √(gv / gl)) :
    2 * uS * gv * deriv (fun gv ↦ (-(dd * (1 - √(gv / gl)))) * √(gl / dd ^ 3)) gv = (-cS) * zS := by
  subst ezS ecS euS edS
  have hder : HasDerivAt (fun gv ↦ (-(dd * (1 - √(gv / gl)))) * √(gl / dd ^ 3)) _ gv :=
    (((((hasDerivAt_id' _).div_const gl).sqrt (by positivity)).const_sub 1).const_mul dd).fun_neg.mul_const (√(gl / dd ^ 3))
  rw [hder.deriv]
  grind

end SodiumPSSensitivityOfThe
